import Mathlib

/-!
# Completing the square in the Stoner model of a d band

In the Stoner model of collinear d-band magnetism at zero temperature, an atom has the moment m, the number of spin-up minus spin-down electrons, and the exchange energy −Iy·m²/4, where Iy is the Stoner parameter. An auxiliary splitting d shifts the spin-up level by −d/2 and the spin-down level by +d/2. The exchange energy is replaced by −d·m/2 + d²/(4·Iy), to be minimised over d.

For a rectangular d band of full width Ws, with density of states 5/Ws per atom and spin, forming a moment m at fixed electron number raises the bond (hopping) energy per atom by Ws·m²/20. This holds up to saturation, where one spin band is empty or full. The theorems are algebraic identities for these energy expressions, with d, m, Iy and Ws taken positive.
-/

open Real

namespace CompletingTheSquareInTheStoner

/-- The splitting terms −d·m/2 + d²/(4·Iy) equal the exchange energy −Iy·m²/4 plus the square term (d − Iy·m)²/(4·Iy). -/
theorem splitting_terms_eq_exchange_energy_add_square (d m Iy : ℝ) (hd : 0 < d) (hm : 0 < m) (hIy : 0 < Iy) :
    (-d) * m / 2 + d ^ 2 / (4 * Iy) = (-Iy) * m ^ 2 / 4 + (d - Iy * m) ^ 2 / (4 * Iy) := by
  field_simp
  ring

/-- For the rectangular band at moment m and splitting d, the energy per atom relative to the nonmagnetic state, Ws·m²/20 − d·m/2 + d²/(4·Iy), equals the square term (d − Iy·m)²/(4·Iy) minus (Iy − Ws/5)·m²/4. -/
theorem rectangular_band_energy_completed_square (d m Ws Iy : ℝ) (hd : 0 < d) (hm : 0 < m) (hWs : 0 < Ws) (hIy : 0 < Iy) :
    Ws * m ^ 2 / 20 - d * m / 2 + d ^ 2 / (4 * Iy) = (d - Iy * m) ^ 2 / (4 * Iy) - (Iy - Ws / 5) * m ^ 2 / 4 := by
  field_simp
  ring

end CompletingTheSquareInTheStoner
